import Mathlib

/-!
# Charge balance in a compensated semiconductor with partly ionised dopants

A uniform, non-degenerate semiconductor in thermal equilibrium at fixed temperature contains donors of density X and acceptors of density Y. Each donor is neutral or singly positive, each acceptor neutral or singly negative, and each species has one discrete level. The electron density is n and the hole density p. The ratio of neutral to ionised donors is n/r and that of neutral to ionised acceptors is p/q, so r and q are the carrier densities at which half of the respective dopants are ionised. The intrinsic carrier density is v, and u = ln(n/v), so that n = v·exp(u) and p = v·exp(−u). The charge imbalance is the density of electrons and ionised acceptors minus that of holes and ionised donors; it is zero at neutrality.
-/

open Real

namespace ChargeBalanceInACompensatedSemiconductor

/-- The derivative of the charge imbalance with respect to u, at fixed dopant densities and fixed v, r and q, is the sum of the electron and hole densities and one term for each dopant species. Each dopant term is the total density of the species times its neutral fraction times its ionised fraction. -/
theorem deriv_charge_imbalance_wrt_log_electron_density (r q X Y v u : ℝ) (hr : 0 < r) (hq : 0 < q) (hX : 0 < X) (hY : 0 < Y) (hv : 0 < v) :
    deriv (fun u ↦ v * exp u - v * exp (-u) + Y / (1 + v * exp (-u) / q) - X / (1 + v * exp u / r)) u = v * exp u + v * exp (-u) + X * (v * exp u / r) / (1 + v * exp u / r) ^ 2 + Y * (v * exp (-u) / q) / (1 + v * exp (-u) / q) ^ 2 := by
  have hder : HasDerivAt (fun u ↦ v * exp u - v * exp (-u) + Y / (1 + v * exp (-u) / q) - X / (1 + v * exp u / r)) _ u :=
    ((((hasDerivAt_id' _).exp.const_mul v).fun_sub ((hasDerivAt_id' _).fun_neg.exp.const_mul v)).fun_add ((hasDerivAt_const _ Y).fun_div ((((hasDerivAt_id' _).fun_neg.exp.const_mul v).div_const q).const_add 1) (by positivity))).fun_sub ((hasDerivAt_const _ X).fun_div ((((hasDerivAt_id' _).exp.const_mul v).div_const r).const_add 1) (by positivity))
  rw [hder.deriv]
  ring

/-- The charge imbalance equals the electron density weighted by 1 + X/(r + n), minus the hole density weighted by 1 + Y/(q + p), minus the net doping X − Y. -/
theorem charge_imbalance_eq_weighted_carriers_sub_net_doping (n p r q X Y : ℝ) (hn : 0 < n) (hp : 0 < p) (hr : 0 < r) (hq : 0 < q) (hX : 0 < X)
    (hY : 0 < Y) :
    n - p + Y / (1 + p / q) - X / (1 + n / r) = n * (1 + X / (r + n)) - p * (1 + Y / (q + p)) - (X - Y) := by
  field_simp
  ring

end ChargeBalanceInACompensatedSemiconductor
